import Mathlib

/-!
# Boundary Conditions for a Reactive Intermediate in Ozone–TEOS Deposition

An intermediate in ozone–TEOS deposition is produced uniformly in a gas gap between a film at height z = 0 and an opposite wall at z = L, which neither captures nor releases it. The concentration is steady and varies only with z, and the gas has no velocity across the gap. G is the production rate per volume, D the diffusion coefficient, kd the gas-phase loss rate per molecule, and ks the capture velocity at the film, defined as the flux into the film divided by the concentration there. The length √(D / kd) is the diffusion length. The quotient with cosh((L − z) / √(D / kd)) as its numerator is the capture fraction, the fraction of the intermediates created at height z that the film captures. The concentration at z is G / kd times one minus this quotient.
-/

open Real

namespace BoundaryConditionsForAReactiveIntermediate

/-- The concentration profile of the intermediate has zero slope at the wall opposite the film. -/
theorem concentration_slope_eq_zero_at_opposite_wall (L D kd ks G : ℝ) (hL : 0 < L) (hD : 0 < D) (hkd : 0 < kd) (hks : 0 < ks) (hG : 0 < G) :
    deriv (fun z ↦ G / kd * (1 - cosh ((L - z) / √(D / kd)) / (cosh (L / √(D / kd)) + D / (√(D / kd) * ks) * sinh (L / √(D / kd))))) L = 0 := by
  have hder : HasDerivAt (fun z ↦ G / kd * (1 - cosh ((L - z) / √(D / kd)) / (cosh (L / √(D / kd)) + D / (√(D / kd) * ks) * sinh (L / √(D / kd))))) _ L :=
    (((((hasDerivAt_id' _).const_sub L).div_const (√(D / kd))).cosh.div_const (cosh (L / √(D / kd)) + D / (√(D / kd) * ks) * sinh (L / √(D / kd)))).const_sub 1).const_mul (G / kd)
  rw [hder.deriv]
  norm_num

/-- For the concentration profile, the diffusive flux towards the film at its surface equals the capture velocity times the concentration there. -/
theorem diffusive_flux_eq_capture_rate_at_film (L D kd ks G : ℝ) (hL : 0 < L) (hD : 0 < D) (hkd : 0 < kd) (hks : 0 < ks) (hG : 0 < G) :
    D * deriv (fun z ↦ G / kd * (1 - cosh ((L - z) / √(D / kd)) / (cosh (L / √(D / kd)) + D / (√(D / kd) * ks) * sinh (L / √(D / kd))))) 0 = ks * (G / kd * (1 - cosh ((L - 0) / √(D / kd)) / (cosh (L / √(D / kd)) + D / (√(D / kd) * ks) * sinh (L / √(D / kd))))) := by
  have hder : HasDerivAt (fun z ↦ G / kd * (1 - cosh ((L - z) / √(D / kd)) / (cosh (L / √(D / kd)) + D / (√(D / kd) * ks) * sinh (L / √(D / kd))))) _ 0 :=
    (((((hasDerivAt_id' _).const_sub L).div_const (√(D / kd))).cosh.div_const (cosh (L / √(D / kd)) + D / (√(D / kd) * ks) * sinh (L / √(D / kd)))).const_sub 1).const_mul (G / kd)
  rw [hder.deriv]
  field_simp
  ring

/-- At the film, the diffusion coefficient times the slope of the capture fraction equals minus the capture velocity times one minus the capture fraction. -/
theorem capture_fraction_slope_at_film (L D kd ks : ℝ) (hL : 0 < L) (hD : 0 < D) (hkd : 0 < kd) (hks : 0 < ks) :
    D * deriv (fun z ↦ cosh ((L - z) / √(D / kd)) / (cosh (L / √(D / kd)) + D / (√(D / kd) * ks) * sinh (L / √(D / kd)))) 0 = (-ks) * (1 - cosh ((L - 0) / √(D / kd)) / (cosh (L / √(D / kd)) + D / (√(D / kd) * ks) * sinh (L / √(D / kd)))) := by
  have hder : HasDerivAt (fun z ↦ cosh ((L - z) / √(D / kd)) / (cosh (L / √(D / kd)) + D / (√(D / kd) * ks) * sinh (L / √(D / kd)))) _ 0 :=
    (((hasDerivAt_id' _).const_sub L).div_const (√(D / kd))).cosh.div_const (cosh (L / √(D / kd)) + D / (√(D / kd) * ks) * sinh (L / √(D / kd)))
  rw [hder.deriv]
  field_simp
  ring

end BoundaryConditionsForAReactiveIntermediate
